import Mathlib

/-!
# Condensation driving force and isentropic cooling in a moist gas

Moist gas cools as its pressure drops reversibly and adiabatically, which can bring its water vapour to condensation. Gas and vapour are ideal, heat capacities are constant, and the liquid has negligible molar volume.

The temperature t is in units of a reference temperature T₀. The pressure u, in units of a reference pressure, is the vapour's partial pressure in the first theorem and the total pressure in the second. For vapour and liquid respectively, hv and hl are the molar enthalpies at T₀ divided by RT₀, cv and cl the molar heat capacities at constant pressure divided by R, and sv and sl the molar entropies at T₀ divided by R, with sv taken at the reference pressure. R is the gas constant, and gm is the heat capacity ratio Cₚ/C_V of the moist gas. Its molar entropy divided by R is gm/(gm − 1) · log t − log u, up to a constant.
-/

open Real

namespace CondensationDrivingForceAndIsentropicCooling

/-- The chemical potential of the vapour minus that of the liquid, divided by temperature, has a temperature derivative at fixed vapour pressure equal to minus the latent heat at that temperature divided by the temperature squared. -/
theorem deriv_driving_force_div_temperature (t u hv hl cv cl sv sl : ℝ) (ht : 0 < t) (hu : 0 < u) (hhv : 0 < hv) (hhl : 0 < hl)
    (hcv : 0 < cv) (hcl : 0 < cl) (hsv : 0 < sv) (hsl : 0 < sl) :
    deriv (fun t ↦ (hv + cv * (t - 1) - t * (sv + cv * log t - log u) - (hl + cl * (t - 1) - t * (sl + cl * log t))) / t) t = (-(hv + cv * (t - 1) - hl - cl * (t - 1))) / t ^ 2 := by
  have hder : HasDerivAt (fun t ↦ (hv + cv * (t - 1) - t * (sv + cv * log t - log u) - (hl + cl * (t - 1) - t * (sl + cl * log t))) / t) _ t :=
    ((((((hasDerivAt_id' _).sub_const 1).const_mul cv).const_add hv).fun_sub ((hasDerivAt_id' _).fun_mul (((((hasDerivAt_id' _).log (by positivity)).const_mul cv).const_add sv).sub_const (log u)))).fun_sub (((((hasDerivAt_id' _).sub_const 1).const_mul cl).const_add hl).fun_sub ((hasDerivAt_id' _).fun_mul ((((hasDerivAt_id' _).log (by positivity)).const_mul cl).const_add sl)))).fun_div (hasDerivAt_id' _) (by positivity)
  rw [hder.deriv]
  field_simp
  ring

/-- The slope of temperature against pressure at constant entropy, written as minus the pressure derivative of the entropy divided by its temperature derivative, equals (gm − 1)/gm · t/u. -/
theorem isentropic_temperature_pressure_slope (t u gm : ℝ) (ht : 0 < t) (hu : 0 < u) (hgm : 0 < gm)
    (hne : deriv (fun t ↦ gm / (gm - 1) * log t - log u) t ≠ 0) (hne1 : gm - 1 ≠ 0) :
    (-deriv (fun u ↦ gm / (gm - 1) * log t - log u) u) / deriv (fun t ↦ gm / (gm - 1) * log t - log u) t = (gm - 1) / gm * t / u := by
  have hder1 : HasDerivAt (fun u ↦ gm / (gm - 1) * log t - log u) _ u :=
    ((hasDerivAt_id' _).log (by positivity)).const_sub (gm / (gm - 1) * log t)
  have hder2 : HasDerivAt (fun t ↦ gm / (gm - 1) * log t - log u) _ t :=
    (((hasDerivAt_id' _).log (by positivity)).const_mul (gm / (gm - 1))).sub_const (log u)
  rw [hder1.deriv, hder2.deriv]
  field_simp

end CondensationDrivingForceAndIsentropicCooling
